import Mathlib

/-!
# Dephasing by Ornstein–Uhlenbeck frequency noise: relaxation function and truncated continued fraction

The transition frequency of a two-level system fluctuates by x(t), a stationary Ornstein–Uhlenbeck process that the system does not influence, with zero mean, standard deviation D > 0 and relaxation rate g > 0 (ħ = 1). At time t, the accumulated phase is θ = ∫₀ᵗ x dt′. The symbol lam denotes ⟨θ²⟩/2 = (D/g)²(gt − 1 + exp(−gt)), phi = exp(−lam) is the relaxation function of the averaged coherence, and uu = (D/g)(1 − exp(−gt)) is the correlation ⟨x(t)θ⟩/D. These expressions are taken as given.

The scaled Hermite moments bₙ of the coherence obey the hierarchy dbₙ/dt = −n·g·bₙ − D·bₙ₊₁ + n·D·bₙ₋₁, with b₀ = phi and b₁ = uu·phi. Laplace transformation, with variable s (here real and positive), gives a continued fraction for the transform of phi. Phi2 is this fraction cut off after the denominator s + 2g.
-/

open Real

namespace DephasingByOrnsteinUhlenbeckFrequencyNoise

/-- For t > 0, the time derivative of the relaxation function phi = exp(−(D/g)²(gt − 1 + exp(−gt))) equals −D·phi·uu. This is the n = 0 equation of the hierarchy, db₀/dt = −D·b₁, with b₀ = phi and b₁ = uu·phi. -/
theorem relaxation_function_satisfies_lowest_hierarchy_equation (t g D lam phi uu : ℝ) (ht : 0 < t) (hg : 0 < g) (hD : 0 < D)
    (elam : lam = (D / g) ^ 2 * (g * t - 1 + exp ((-g) * t))) (ephi : phi = exp (-lam))
    (euu : uu = D / g * (1 - exp ((-g) * t))) :
    deriv (fun t ↦ exp (-((D / g) ^ 2 * (g * t - 1 + exp ((-g) * t))))) t = (-D) * phi * uu := by
  subst euu ephi elam
  have hder : HasDerivAt (fun t ↦ exp (-((D / g) ^ 2 * (g * t - 1 + exp ((-g) * t))))) _ t :=
    (((((hasDerivAt_id' _).const_mul g).sub_const 1).fun_add ((hasDerivAt_id' _).const_mul (-g)).exp).const_mul ((D / g) ^ 2)).fun_neg.exp
  rw [hder.deriv]
  field_simp
  ring

/-- For real s > 0, the truncated continued fraction Phi2 = 1/(s + D²/(s + g + 2D²/(s + 2g))) equals (s² + 3gs + 2g² + 2D²)/(s³ + 3gs² + (2g² + 3D²)s + 2gD²). -/
theorem second_truncation_as_rational_function (s g D Phi2 : ℝ) (hs : 0 < s) (hg : 0 < g) (hD : 0 < D)
    (ePhi2 : Phi2 = 1 / (s + D ^ 2 / (s + g + 2 * D ^ 2 / (s + 2 * g)))) :
    Phi2 = (s ^ 2 + 3 * g * s + 2 * g ^ 2 + 2 * D ^ 2) / (s ^ 3 + 3 * g * s ^ 2 + (2 * g ^ 2 + 3 * D ^ 2) * s + 2 * g * D ^ 2) := by
  subst ePhi2
  field_simp
  ring

end DephasingByOrnsteinUhlenbeckFrequencyNoise
